import Mathlib

/-!
# Discrete Joule heating: work along current streams and the deficit of an averaged field

A steady device is meshed into nodes with one potential each. The field work per unit time on an edge is its current times its potential drop.

In a five-node network, p1, …, p5 are the node potentials. The edge currents superpose four streams of positive strength: f1 along 1→2→4, f2 along 1→3→5, f3 along 4→5, and f4 around the loop 1→2→3→1.

In a mesh square of side h, depth t and conductivity σ, da and db are the rightward potential drops along the top and bottom edges, and dc and dd the downward drops along the left and right edges. Single-valued potentials give dd = dc − da + db. The square contributes conductance g/2 to each edge, where g = σt. Averaging parallel edges gives a central field E with components of size |da + db|/2h and |dc + dd|/2h, and heat σ|E|²h²t.
-/

open Real

namespace DiscreteJouleHeatingWorkAlongCurrent

/-- In the five-node network, the field work summed over the six edges equals the sum over the three paths of strength times potential drop from start to end. The loop of strength f4 contributes nothing to the total. -/
theorem five_node_edge_work_eq_sum_of_path_works (p1 p2 p3 p4 p5 f1 f2 f3 f4 : ℝ) (hf1 : 0 < f1) (hf2 : 0 < f2) (hf3 : 0 < f3)
    (hf4 : 0 < f4) :
    (f1 + f4) * (p1 - p2) + (f2 - f4) * (p1 - p3) + f4 * (p2 - p3) + f1 * (p2 - p4) + f2 * (p3 - p5) + f3 * (p4 - p5) = f1 * (p1 - p4) + f2 * (p1 - p5) + f3 * (p4 - p5) := by
  ring

/-- For a mesh square whose drops satisfy dd = dc − da + db, its share of the edge work minus the heat of the averaged field, both divided by g, equals (da − db)²/2. -/
theorem square_edge_work_sub_averaged_field_heat_eq_half_sq_drop_difference (da db dc dd : ℝ) (edd : dd = dc - da + db) :
    (da ^ 2 + db ^ 2 + dc ^ 2 + dd ^ 2) / 2 - ((da + db) ^ 2 + (dc + dd) ^ 2) / 4 = (da - db) ^ 2 / 2 := by
  subst edd
  ring

end DiscreteJouleHeatingWorkAlongCurrent
